import Mathlib

/-!
# Cascade decay of two excited atoms: populations and total photon emission rate

Two identical two-level atoms (transition frequency ω₀, single-atom decay rate Γ, fixed distance d, parallel dipoles), both initially excited, decay in free space through the symmetric and antisymmetric singly excited states. The closed forms below, obtained in the Born, Markov and secular approximations, are taken as given.

Here x = ω₀d/c, th is the angle θ between dipoles and interatomic axis, and q2 = 1 − 3cos²θ. The ratio of cross-damping rate Γ₁₂ to Γ is ff = f(x) as a function of separation, and gr as a parameter. imh is Im[p(x)exp(ix)] written out, with p(x) = (3/2)[x²sin²θ + q2(ix − 1)].

Time is tau = Γt. The populations of the doubly excited, symmetric and antisymmetric states are ree, rs and ra. Nex = 2·ree + rs + ra is the mean excitation number, and It is the total photon emission rate divided by Γ.
-/

open Real

namespace CascadeDecayOfTwoExcitedAtoms

/-- For x > 0 and θ > 0, the written-out expression for Im[p(x)exp(ix)] equals x³f(x), where f(x) = Γ₁₂/Γ. -/
theorem imaginary_part_eq_x_cubed_mul_cross_damping (x th q2 ff imh : ℝ) (hx : 0 < x) (hth : 0 < th) (eq2 : q2 = 1 - 3 * (cos th) ^ 2)
    (eff : ff = 3 / 2 * ((sin th) ^ 2 * sin x / x + q2 * (cos x / x ^ 2 - sin x / x ^ 3)))
    (eimh : imh = 3 / 2 * ((sin th) ^ 2 * x ^ 2 * sin x + q2 * (x * cos x - sin x))) :
    imh = x ^ 3 * ff := by
  subst eimh eff eq2
  field_simp

/-- For tau > 0, gr > 0 and gr ≠ 1, the three-exponential expression It for the emission rate equals the mean excitation number plus the interference term gr·(rs − ra). -/
theorem emission_rate_eq_excitation_number_add_interference (tau gr It ra ree rs Nex : ℝ) (htau : 0 < tau) (hgr : 0 < gr) (hne : 1 - gr ≠ 0)
    (hne1 : 1 - gr ^ 2 ≠ 0)
    (eIt : It = (1 + gr) ^ 2 / (1 - gr) * exp ((-(1 + gr)) * tau) + (1 - gr) ^ 2 / (1 + gr) * exp ((-(1 - gr)) * tau) - 8 * gr ^ 2 / (1 - gr ^ 2) * exp ((-2) * tau))
    (era : ra = (1 - gr) / (1 + gr) * (exp ((-(1 - gr)) * tau) - exp ((-2) * tau)))
    (eree : ree = exp ((-2) * tau))
    (ers : rs = (1 + gr) / (1 - gr) * (exp ((-(1 + gr)) * tau) - exp ((-2) * tau)))
    (eNex : Nex = 2 * ree + rs + ra) :
    Nex + gr * (rs - ra) = It := by
  subst eNex ers eree era eIt
  field_simp
  ring

/-- For tau > 0, gr > 0 and gr ≠ 1, minus the derivative of the mean excitation number with respect to tau equals the three-exponential expression It for the emission rate. -/
theorem emission_rate_eq_neg_deriv_excitation_number (tau gr It : ℝ) (htau : 0 < tau) (hgr : 0 < gr) (hne : 1 - gr ≠ 0)
    (hne1 : 1 - gr ^ 2 ≠ 0)
    (eIt : It = (1 + gr) ^ 2 / (1 - gr) * exp ((-(1 + gr)) * tau) + (1 - gr) ^ 2 / (1 + gr) * exp ((-(1 - gr)) * tau) - 8 * gr ^ 2 / (1 - gr ^ 2) * exp ((-2) * tau)) :
    -deriv (fun tau ↦ 2 * exp ((-2) * tau) + (1 + gr) / (1 - gr) * (exp ((-(1 + gr)) * tau) - exp ((-2) * tau)) + (1 - gr) / (1 + gr) * (exp ((-(1 - gr)) * tau) - exp ((-2) * tau))) tau = It := by
  subst eIt
  have hder : HasDerivAt (fun tau ↦ 2 * exp ((-2) * tau) + (1 + gr) / (1 - gr) * (exp ((-(1 + gr)) * tau) - exp ((-2) * tau)) + (1 - gr) / (1 + gr) * (exp ((-(1 - gr)) * tau) - exp ((-2) * tau))) _ tau :=
    ((((hasDerivAt_id' _).const_mul (-2)).exp.const_mul 2).fun_add ((((hasDerivAt_id' _).const_mul (-(1 + gr))).exp.fun_sub ((hasDerivAt_id' _).const_mul (-2)).exp).const_mul ((1 + gr) / (1 - gr)))).fun_add ((((hasDerivAt_id' _).const_mul (-(1 - gr))).exp.fun_sub ((hasDerivAt_id' _).const_mul (-2)).exp).const_mul ((1 - gr) / (1 + gr)))
  rw [hder.deriv]
  field_simp
  ring

/-- For tau > 0, gr > 0 and gr ≠ 1, the derivative with respect to tau of the emission rate in units of Γ equals −2(1 − gr²)·ree − (1 + gr)²·rs − (1 − gr)²·ra. -/
theorem emission_rate_slope_in_terms_of_populations (tau gr ra ree rs : ℝ) (htau : 0 < tau) (hgr : 0 < gr) (hne : 1 - gr ≠ 0)
    (hne1 : 1 - gr ^ 2 ≠ 0)
    (era : ra = (1 - gr) / (1 + gr) * (exp ((-(1 - gr)) * tau) - exp ((-2) * tau)))
    (eree : ree = exp ((-2) * tau))
    (ers : rs = (1 + gr) / (1 - gr) * (exp ((-(1 + gr)) * tau) - exp ((-2) * tau))) :
    deriv (fun tau ↦ (1 + gr) ^ 2 / (1 - gr) * exp ((-(1 + gr)) * tau) + (1 - gr) ^ 2 / (1 + gr) * exp ((-(1 - gr)) * tau) - 8 * gr ^ 2 / (1 - gr ^ 2) * exp ((-2) * tau)) tau = (-2) * (1 - gr ^ 2) * ree - (1 + gr) ^ 2 * rs - (1 - gr) ^ 2 * ra := by
  subst ers eree era
  have hder : HasDerivAt (fun tau ↦ (1 + gr) ^ 2 / (1 - gr) * exp ((-(1 + gr)) * tau) + (1 - gr) ^ 2 / (1 + gr) * exp ((-(1 - gr)) * tau) - 8 * gr ^ 2 / (1 - gr ^ 2) * exp ((-2) * tau)) _ tau :=
    ((((hasDerivAt_id' _).const_mul (-(1 + gr))).exp.const_mul ((1 + gr) ^ 2 / (1 - gr))).fun_add (((hasDerivAt_id' _).const_mul (-(1 - gr))).exp.const_mul ((1 - gr) ^ 2 / (1 + gr)))).fun_sub (((hasDerivAt_id' _).const_mul (-2)).exp.const_mul (8 * gr ^ 2 / (1 - gr ^ 2)))
  rw [hder.deriv]
  field_simp
  ring

end CascadeDecayOfTwoExcitedAtoms
